import Mathlib

/-!
# Thiele continuation of a GW self-energy and the error from reflected poles

The GW correlation self-energy Σ at silicon's conduction band edge is modelled as a sum of terms k1/(z−q), with weight k1, pole position q and energy z measured from the Fermi level. The quasiparticle energy solves E = ε+Δ+Σ(E), with mean-field level ε and static term Δ. Thiele continuation of data assigned to the wrong half plane yields Σ(−z).

In the Thiele fraction, k1, k2, k3, k4 instead denote the coefficients, and y1, y2, y3 the first three nodes. In the recursion for the functions gₚ that give the coefficients, z is the node zⱼ, y1 = zₚ₋₁, ga = gₚ₋₁(zₚ₋₁) and gg = gₚ₋₁(zⱼ).

With dsym = ε+Δ+Σ(0) and ss = −Σ′(0), linearising Σ about the Fermi level gives, for ss < 1, the correct energy dsym/(1+ss) and the wrong energy dsym/(1−ss). All variables in the theorems are real.
-/

open Real

namespace ThieleContinuationOfAGwSelf

/-- For positive real coefficients and nodes and nonzero denominators, the four-term Thiele continued fraction equals a linear polynomial in z divided by a quadratic one, with the numerator and denominator shown. -/
theorem four_term_thiele_fraction_as_rational_function (z k1 k2 k3 k4 y1 y2 y3 : ℝ) (hk1 : 0 < k1) (hk2 : 0 < k2) (hk3 : 0 < k3) (hk4 : 0 < k4)
    (hy1 : 0 < y1) (hy2 : 0 < y2) (hy3 : 0 < y3)
    (hne : 1 + k2 * (z - y1) / (1 + k3 * (z - y2) / (1 + k4 * (z - y3))) ≠ 0)
    (hne1 : 1 + k3 * (z - y2) / (1 + k4 * (z - y3)) ≠ 0) (hne2 : 1 + k4 * (z - y3) ≠ 0)
    (hne3 : (1 + k2 * (z - y1)) * (1 + k4 * (z - y3)) + k3 * (z - y2) ≠ 0) :
    k1 / (1 + k2 * (z - y1) / (1 + k3 * (z - y2) / (1 + k4 * (z - y3)))) = k1 * (1 + k3 * (z - y2) + k4 * (z - y3)) / ((1 + k2 * (z - y1)) * (1 + k4 * (z - y3)) + k3 * (z - y2)) := by
  grind

/-- Away from the pole, a self-energy term k1/(z−q) with positive weight has derivative −k1/(z−q)² with respect to the energy z. -/
theorem derivative_of_pole_term (z q k1 : ℝ) (hk1 : 0 < k1) (hne : z - q ≠ 0) (hne1 : (z - q) ^ 2 ≠ 0) :
    deriv (fun z ↦ k1 / (z - q)) z = (-k1) / (z - q) ^ 2 := by
  have hder : HasDerivAt (fun z ↦ k1 / (z - q)) _ z :=
    (hasDerivAt_const _ k1).fun_div ((hasDerivAt_id' _).sub_const q) hne
  rw [hder.deriv]
  ring

/-- A term with its pole at q and positive weight k1, evaluated at −z, equals a term in z with its pole at −q and residue −k1. -/
theorem reflected_pole_term_has_opposite_position_and_residue (z q k1 : ℝ) (hk1 : 0 < k1) (hne : (-z) - q ≠ 0) (hne1 : z + q ≠ 0) :
    k1 / ((-z) - q) = (-k1) / (z + q) := by
  field_simp
  ring

/-- With gₚ(zⱼ) = (ga−gg)/((z−y1)·gg) from the Thiele recursion, the expression ga/(1+(z−y1)·gₚ(zⱼ)) returns the previous value gg. This holds for positive real y1, ga and gg and nonzero denominators. -/
theorem thiele_recursion_step_inverts (z y1 gg ga : ℝ) (hy1 : 0 < y1) (hgg : 0 < gg) (hga : 0 < ga)
    (hne : 1 + (z - y1) * ((ga - gg) / ((z - y1) * gg)) ≠ 0) (hne1 : (z - y1) * gg ≠ 0) :
    ga / (1 + (z - y1) * ((ga - gg) / ((z - y1) * gg))) = gg := by
  grind

/-- For positive dsym and ss with ss ≠ 1, the wrong linearised energy dsym/(1−ss) minus the correct one dsym/(1+ss) equals 2·ss·dsym/(1−ss²). -/
theorem difference_of_linearised_quasiparticle_energies (dsym ss : ℝ) (hdsym : 0 < dsym) (hss : 0 < ss) (hne : 1 - ss ≠ 0)
    (hne1 : 1 - ss ^ 2 ≠ 0) :
    dsym / (1 - ss) - dsym / (1 + ss) = 2 * ss * dsym / (1 - ss ^ 2) := by
  field_simp
  ring

/-- For positive dsym and ss with ss ≠ 1, the linearised error 2·ss·dsym/(1−ss²) equals 2·ss/(1−ss) times the correct linearised energy dsym/(1+ss). -/
theorem linearised_error_proportional_to_correct_energy (dsym ss : ℝ) (hdsym : 0 < dsym) (hss : 0 < ss) (hne : 1 - ss ^ 2 ≠ 0)
    (hne1 : 1 - ss ≠ 0) :
    2 * ss * dsym / (1 - ss ^ 2) = 2 * ss / (1 - ss) * dsym / (1 + ss) := by
  field_simp
  ring

end ThieleContinuationOfAGwSelf
